import Mathlib

/-!
# Sums of setup and hold slacks between clocked registers

Edge-triggered registers A, B and C share a clock of period per. The clock reaches them at the times pA, pB and pC, each plus whole multiples of per. Data launched at one clock edge are captured at the next. All registers have the setup time su and the hold time ho. Path delays include the clock-to-output delay of the launching register. A slack is the margin by which a setup or hold constraint is met, negative if it is violated.

q1 is the largest delay of the path A → B, and q2 is the largest delay of the path B → C. q3 is a smallest delay: that of the path A → B in setup_slack_add_hold_slack_of_one_path, and that of the direct path A → C in slack_sum_of_two_stage_and_direct_route.
-/

open Real

namespace SumsOfSetupAndHoldSlacks

/-- The setup slack and the hold slack of the path A → B add up to the clock period minus the sum of the path's delay spread (largest minus smallest delay), the setup time and the hold time. -/
theorem setup_slack_add_hold_slack_of_one_path (pA pB per q1 q3 su ho : ℝ) :
    pB + per - pA - q1 - su + (pA + q3 - pB - ho) = per - (q1 - q3 + su + ho) := by
  ring

/-- The setup slacks of A → B and B → C and the hold slack of the direct path A → C add up to twice the clock period minus a term free of the clock arrival times. This term is the sum of the two largest delays, each increased by the setup time, less the amount by which the direct path's smallest delay exceeds the hold time. -/
theorem slack_sum_of_two_stage_and_direct_route (pA pB pC per q1 q2 q3 su ho : ℝ) :
    pB + per - pA - q1 - su + (pC + per - pB - q2 - su) + (pA + q3 - pC - ho) = 2 * per - (q1 + su + (q2 + su) - (q3 - ho)) := by
  ring

end SumsOfSetupAndHoldSlacks
